import Mathlib

/-!
# Bulk susceptibility shift of a nuclear resonance in an ellipsoidal sample

A homogeneous, isotropic, linear fluid fills an ellipsoid whose container produces no field inside it. A uniform static field B₀ lies along a principal axis. chv is the SI volume susceptibility and Nn the demagnetising factor along the field. The field in a Lorentz sphere around a nucleus is taken as B_loc = B₀(1 + chv/3)/(1 + Nn·chv); the bulk shift is B_loc/B₀ − 1.

A nucleus with gyromagnetic ratio γ and scalar shielding sg resonates at ν = |γ|(1 − sg)B_loc/2π. The reference frequency ν_ref = |γ|(1 − sr)B₀/2π defines the reference shielding sr, and the shift is ν/ν_ref − 1. The parameter ep multiplies chv, sg and sr, so the derivative with respect to ep at 0 gives the shift to first order in them. Both theorems assume positive chv (a paramagnetic sample) and positive Nn.
-/

open Real

namespace BulkSusceptibilityShiftOfANuclear

/-- For positive chv and Nn, the unexpanded bulk shift (1 + chv/3)/(1 + Nn·chv) − 1 equals (1/3 − Nn)·chv/(1 + Nn·chv). -/
theorem bulk_shift_along_principal_axis (chv Nn : ℝ) (hchv : 0 < chv) (hNn : 0 < Nn) :
    (1 + chv / 3) / (1 + Nn * chv) - 1 = (1 / 3 - Nn) * chv / (1 + Nn * chv) := by
  field_simp
  ring

/-- For positive chv, Nn, sg and sr, with the susceptibility and both shieldings scaled by ep, the derivative of the frequency ratio ν/ν_ref with respect to ep at 0 is the shielding difference sr − sg plus the bulk term (1/3 − Nn)·chv. -/
theorem first_order_shift_eq_shielding_difference_plus_bulk_term (chv Nn sg sr : ℝ) (hchv : 0 < chv) (hNn : 0 < Nn) (hsg : 0 < sg) (hsr : 0 < sr)
    (hne : (1 + Nn * 0 * chv) * (1 - 0 * sr) ≠ 0) :
    deriv (fun ep ↦ (1 - ep * sg) * (1 + ep * chv / 3) / ((1 + Nn * ep * chv) * (1 - ep * sr))) 0 = sr - sg + (1 / 3 - Nn) * chv := by
  have hder : HasDerivAt (fun ep ↦ (1 - ep * sg) * (1 + ep * chv / 3) / ((1 + Nn * ep * chv) * (1 - ep * sr))) _ 0 :=
    ((((hasDerivAt_id' _).mul_const sg).const_sub 1).fun_mul ((((hasDerivAt_id' _).mul_const chv).div_const 3).const_add 1)).fun_div (((((hasDerivAt_id' _).const_mul Nn).mul_const chv).const_add 1).fun_mul (((hasDerivAt_id' _).mul_const sr).const_sub 1)) (by positivity)
  rw [hder.deriv]
  ring

end BulkSusceptibilityShiftOfANuclear
